import Mathlib

/-!
# Hole diffusion between a depletion edge and a silicide: reflecting wall, perfect sink and finite recombination velocity

Holes diffuse in steady state and at low injection through the uniformly doped neutral n⁺ layer of a silicon junction. The coordinate x runs from the depletion edge (x = 0) to a silicide (x = ds). Ds is the hole diffusivity and Ls the diffusion length. The excess hole density u obeys u″ = u/Ls², where primes denote d/dx. Its value at the depletion edge is u0, taken positive. The hole flux −Ds·u′ is the hole current density divided by the elementary charge.

Three conditions at the silicide are compared: a reflecting wall, u′(ds) = 0; a perfect sink, u(ds) = 0; and a finite recombination velocity S, with −Ds·u′(ds) = S·u(ds). The dimensionless recombination velocity is sv = S·Ls/Ds, taken positive, and th stands for tanh(ds/Ls).
-/

open Real

namespace HoleDiffusionBetweenADepletionEdge

/-- The reflecting-wall profile u0·cosh((ds − x)/Ls)/cosh(ds/Ls) equals u0 at the depletion edge. -/
theorem reflecting_profile_at_depletion_edge (Ls ds u0 : ℝ) (hLs : 0 < Ls) (hds : 0 < ds) (hu0 : 0 < u0) :
    u0 * cosh ((ds - 0) / Ls) / cosh (ds / Ls) = u0 := by
  field_simp
  ring

/-- The reflecting-wall profile has zero slope at the silicide. -/
theorem reflecting_profile_slope_zero_at_silicide (Ls ds u0 : ℝ) (hLs : 0 < Ls) (hds : 0 < ds) (hu0 : 0 < u0) :
    deriv (fun x ↦ u0 * cosh ((ds - x) / Ls) / cosh (ds / Ls)) ds = 0 := by
  have hder : HasDerivAt (fun x ↦ u0 * cosh ((ds - x) / Ls) / cosh (ds / Ls)) _ ds :=
    ((((hasDerivAt_id' _).const_sub ds).div_const Ls).cosh.const_mul u0).div_const (cosh (ds / Ls))
  rw [hder.deriv]
  norm_num

/-- The reflecting-wall profile leaves an excess hole density u0/cosh(ds/Ls) at the silicide. -/
theorem reflecting_profile_excess_at_silicide (Ls ds u0 : ℝ) (hLs : 0 < Ls) (hds : 0 < ds) (hu0 : 0 < u0) :
    u0 * cosh ((ds - ds) / Ls) / cosh (ds / Ls) = u0 / cosh (ds / Ls) := by
  norm_num

/-- The slope of the reflecting-wall profile at the depletion edge is −(u0/Ls)·tanh(ds/Ls). -/
theorem reflecting_profile_slope_at_depletion_edge (Ls ds u0 : ℝ) (hLs : 0 < Ls) (hds : 0 < ds) (hu0 : 0 < u0) :
    deriv (fun x ↦ u0 * cosh ((ds - x) / Ls) / cosh (ds / Ls)) 0 = (-u0) * tanh (ds / Ls) / Ls := by
  have hder : HasDerivAt (fun x ↦ u0 * cosh ((ds - x) / Ls) / cosh (ds / Ls)) _ 0 :=
    ((((hasDerivAt_id' _).const_sub ds).div_const Ls).cosh.const_mul u0).div_const (cosh (ds / Ls))
  rw [hder.deriv]
  simp only [Real.sinh_eq, Real.cosh_eq, Real.tanh_eq_sinh_div_cosh]
  field_simp
  ring

/-- The perfect-sink profile u0·sinh((ds − x)/Ls)/sinh(ds/Ls) equals u0 at the depletion edge. -/
theorem sink_profile_at_depletion_edge (Ls ds u0 : ℝ) (hLs : 0 < Ls) (hds : 0 < ds) (hu0 : 0 < u0) :
    u0 * sinh ((ds - 0) / Ls) / sinh (ds / Ls) = u0 := by
  field_simp
  ring

/-- The perfect-sink profile has zero excess hole density at the silicide. -/
theorem sink_profile_vanishes_at_silicide (Ls ds u0 : ℝ) (hLs : 0 < Ls) (hds : 0 < ds) (hu0 : 0 < u0) :
    u0 * sinh ((ds - ds) / Ls) / sinh (ds / Ls) = 0 := by
  norm_num

/-- At a position x > 0, the hole flux of the perfect-sink profile is (Ds·u0/Ls)·cosh((ds − x)/Ls)/sinh(ds/Ls). -/
theorem sink_profile_hole_flux (x Ls ds Ds u0 : ℝ) (hx : 0 < x) (hLs : 0 < Ls) (hds : 0 < ds) (hDs : 0 < Ds)
    (hu0 : 0 < u0) :
    (-Ds) * deriv (fun x ↦ u0 * sinh ((ds - x) / Ls) / sinh (ds / Ls)) x = Ds * u0 * cosh ((ds - x) / Ls) / (Ls * sinh (ds / Ls)) := by
  have hder : HasDerivAt (fun x ↦ u0 * sinh ((ds - x) / Ls) / sinh (ds / Ls)) _ x :=
    ((((hasDerivAt_id' _).const_sub ds).div_const Ls).sinh.const_mul u0).div_const (sinh (ds / Ls))
  rw [hder.deriv]
  ring

/-- At the depletion edge, the hole flux of the perfect-sink profile is (Ds·u0/Ls)·coth(ds/Ls). -/
theorem sink_profile_hole_flux_at_depletion_edge (Ls ds Ds u0 : ℝ) (hLs : 0 < Ls) (hds : 0 < ds) (hDs : 0 < Ds) (hu0 : 0 < u0) :
    (-Ds) * deriv (fun x ↦ u0 * sinh ((ds - x) / Ls) / sinh (ds / Ls)) 0 = Ds * u0 / (Ls * tanh (ds / Ls)) := by
  have hder : HasDerivAt (fun x ↦ u0 * sinh ((ds - x) / Ls) / sinh (ds / Ls)) _ 0 :=
    ((((hasDerivAt_id' _).const_sub ds).div_const Ls).sinh.const_mul u0).div_const (sinh (ds / Ls))
  rw [hder.deriv]
  simp only [Real.sinh_eq, Real.cosh_eq, Real.tanh_eq_sinh_div_cosh]
  field_simp
  ring

/-- For the unnormalised profile cosh((ds − x)/Ls) + sv·sinh((ds − x)/Ls), the hole flux at the silicide equals the recombination velocity sv·Ds/Ls times the excess density there. -/
theorem finite_velocity_profile_satisfies_recombination_condition (Ls ds Ds sv : ℝ) (hLs : 0 < Ls) (hds : 0 < ds) (hDs : 0 < Ds) (hsv : 0 < sv) :
    (-Ds) * deriv (fun x ↦ cosh ((ds - x) / Ls) + sv * sinh ((ds - x) / Ls)) ds = sv * Ds / Ls * (cosh ((ds - ds) / Ls) + sv * sinh ((ds - ds) / Ls)) := by
  have hder : HasDerivAt (fun x ↦ cosh ((ds - x) / Ls) + sv * sinh ((ds - x) / Ls)) _ ds :=
    (((hasDerivAt_id' _).const_sub ds).div_const Ls).cosh.fun_add ((((hasDerivAt_id' _).const_sub ds).div_const Ls).sinh.const_mul sv)
  rw [hder.deriv]
  simp
  ring

/-- For the profile u = cosh((ds − x)/Ls) + sv·sinh((ds − x)/Ls), the normalised hole flux at the depletion edge, −Ls·u′(0)/u(0), equals (sv + tanh(ds/Ls))/(1 + sv·tanh(ds/Ls)). -/
theorem finite_velocity_normalised_flux_at_depletion_edge (Ls ds sv : ℝ) (hLs : 0 < Ls) (hds : 0 < ds) (hsv : 0 < sv)
    (hne : cosh ((ds - 0) / Ls) + sv * sinh ((ds - 0) / Ls) ≠ 0) :
    (-Ls) * deriv (fun x ↦ cosh ((ds - x) / Ls) + sv * sinh ((ds - x) / Ls)) 0 / (cosh ((ds - 0) / Ls) + sv * sinh ((ds - 0) / Ls)) = (sv + tanh (ds / Ls)) / (1 + sv * tanh (ds / Ls)) := by
  have hder : HasDerivAt (fun x ↦ cosh ((ds - x) / Ls) + sv * sinh ((ds - x) / Ls)) _ 0 :=
    (((hasDerivAt_id' _).const_sub ds).div_const Ls).cosh.fun_add ((((hasDerivAt_id' _).const_sub ds).div_const Ls).sinh.const_mul sv)
  rw [hder.deriv]
  simp only [Real.sinh_eq, Real.cosh_eq, Real.tanh_eq_sinh_div_cosh]
  field_simp
  ring

/-- For positive sv and th, the derivative of the normalised flux (sv + th)/(1 + sv·th) with respect to sv, at fixed th, is (1 − th²)/(1 + sv·th)². -/
theorem normalised_flux_derivative_in_recombination_velocity (sv th : ℝ) (hsv : 0 < sv) (hth : 0 < th) :
    deriv (fun sv ↦ (sv + th) / (1 + sv * th)) sv = (1 - th ^ 2) / (1 + sv * th) ^ 2 := by
  have hder : HasDerivAt (fun sv ↦ (sv + th) / (1 + sv * th)) _ sv :=
    ((hasDerivAt_id' _).add_const th).fun_div (((hasDerivAt_id' _).mul_const th).const_add 1) (by positivity)
  rw [hder.deriv]
  ring

end HoleDiffusionBetweenADepletionEdge
